import Mathlib

/-!
# Sensitivity of the hard-segment fraction of a cast polyurethane to its two mixing ratios

A diisocyanate reacts with a polyol (a diol) to give a prepolymer, which is cured with a diamine. All OH groups react first, the diamine then reacts completely, and no mass is lost. R is the molar ratio of NCO to OH groups in the prepolymer feed, and s (at most 1) is the number of moles of diamine per mole of residual NCO pairs. D and C are the molar masses of the diisocyanate and the diamine, and P is the number-average molar mass of the polyol. One mole of polyol takes R moles of diisocyanate and s(R − 1) moles of diamine. All diisocyanate and diamine count as hard segment, so the hard-segment mass fraction is w = (R·D + s(R − 1)·C)/(R·D + P + s(R − 1)·C). The theorems differentiate this expression, with R, s, D, P, C positive and the denominator nonzero.
-/

open Real

namespace SensitivityOfTheHardSegmentFraction

/-- At fixed s and fixed molar masses, the derivative of the hard-segment fraction with respect to the NCO to OH ratio R is P(D + s·C) divided by the square of the polymer mass per mole of polyol, R·D + P + s(R − 1)·C. -/
theorem hard_segment_fraction_deriv_nco_oh_ratio (R s D P C : ℝ) (hR : 0 < R) (hs : 0 < s) (hD : 0 < D) (hP : 0 < P) (hC : 0 < C)
    (hne : R * D + P + s * (R - 1) * C ≠ 0) (hne1 : (R * D + P + s * (R - 1) * C) ^ 2 ≠ 0) :
    deriv (fun R ↦ (R * D + s * (R - 1) * C) / (R * D + P + s * (R - 1) * C)) R = P * (D + s * C) / (R * D + P + s * (R - 1) * C) ^ 2 := by
  have hder : HasDerivAt (fun R ↦ (R * D + s * (R - 1) * C) / (R * D + P + s * (R - 1) * C)) _ R :=
    (((hasDerivAt_id' _).mul_const D).fun_add ((((hasDerivAt_id' _).sub_const 1).const_mul s).mul_const C)).fun_div ((((hasDerivAt_id' _).mul_const D).add_const P).fun_add ((((hasDerivAt_id' _).sub_const 1).const_mul s).mul_const C)) hne
  rw [hder.deriv]
  ring

/-- At fixed R and fixed molar masses, the derivative of the hard-segment fraction with respect to the diamine ratio s is P(R − 1)·C divided by the square of the polymer mass per mole of polyol, R·D + P + s(R − 1)·C. -/
theorem hard_segment_fraction_deriv_diamine_ratio (R s D P C : ℝ) (hR : 0 < R) (hs : 0 < s) (hD : 0 < D) (hP : 0 < P) (hC : 0 < C)
    (hne : R * D + P + s * (R - 1) * C ≠ 0) (hne1 : (R * D + P + s * (R - 1) * C) ^ 2 ≠ 0) :
    deriv (fun s ↦ (R * D + s * (R - 1) * C) / (R * D + P + s * (R - 1) * C)) s = P * (R - 1) * C / (R * D + P + s * (R - 1) * C) ^ 2 := by
  have hder : HasDerivAt (fun s ↦ (R * D + s * (R - 1) * C) / (R * D + P + s * (R - 1) * C)) _ s :=
    ((((hasDerivAt_id' _).mul_const (R - 1)).mul_const C).const_add (R * D)).fun_div ((((hasDerivAt_id' _).mul_const (R - 1)).mul_const C).const_add (R * D + P)) hne
  rw [hder.deriv]
  ring

end SensitivityOfTheHardSegmentFraction
